import Mathlib

/-!
# Large-deflection and thickness corrections in three-point bending of a thin strip

A thin elastic strip (width bv, thickness tv, bending stiffness Bb) overhangs two frictionless supports a distance Lv apart. A central load Fv deflects it by w = ee·Lv. The mid-surface is inextensible and cross-sections stay plane. For the half strip, aa = Lv/2, xi is the horizontal distance from the support divided by aa, dd = w/aa, and pp is the slope prescribed at the centre (zero in the symmetric state). Through fourth order in dd and pp, the half strip's bending energy is taken as

U = (3·Bb/(2·aa))·(dd − pp)²·[1 − (18·dd² + 6·dd·pp + 11·pp²)/14].

By virtual work, the central sagging moment is Men = −∂U/∂pp at pp = 0. For the thickness correction, the supports touch the lower face and their horizontal reaction is taken at its leading value H = 3·Fv·ee/2. The uncorrected bend stress is σ₀ = 3·Fv·Lv/(2·bv·tv²).
-/

open Real

namespace LargeDeflectionAndThicknessCorrectionsIn

/-- For positive dd and pp, the cubic profile ((3·dd − pp)/2)·xi + ((pp − dd)/2)·xi³, a deflection in units of aa, takes the value dd at the centre xi = 1. -/
theorem cubic_profile_central_deflection (dd pp : ℝ) (hdd : 0 < dd) (hpp : 0 < pp) :
    (3 * dd - pp) / 2 * 1 + (pp - dd) / 2 * 1 ^ 3 = dd := by
  ring

/-- For positive dd and pp, the cubic profile ((3·dd − pp)/2)·xi + ((pp − dd)/2)·xi³ has slope pp at the centre xi = 1. -/
theorem cubic_profile_central_slope (dd pp : ℝ) (hdd : 0 < dd) (hpp : 0 < pp) :
    deriv (fun xi ↦ (3 * dd - pp) / 2 * xi + (pp - dd) / 2 * xi ^ 3) 1 = pp := by
  have hder : HasDerivAt (fun xi ↦ (3 * dd - pp) / 2 * xi + (pp - dd) / 2 * xi ^ 3) _ 1 :=
    ((hasDerivAt_id' _).const_mul ((3 * dd - pp) / 2)).fun_add (((hasDerivAt_id' _).fun_pow 3).const_mul ((pp - dd) / 2))
  rw [hder.deriv]
  ring

/-- The central moment Men = −∂U/∂pp at pp = 0, obtained from the fourth-order energy U, equals (3·Bb/aa)·dd·(1 − 15·dd²/14). -/
theorem central_moment_from_fourth_order_energy (dd Bb aa Men : ℝ) (hdd : 0 < dd) (hBb : 0 < Bb) (haa : 0 < aa)
    (eMen : Men = -deriv (fun pp ↦ 3 * Bb / (2 * aa) * (dd - pp) ^ 2 * (1 - (18 * dd ^ 2 + 6 * dd * pp + 11 * pp ^ 2) / 14)) 0) :
    Men = 3 * Bb / aa * dd * (1 - 15 * dd ^ 2 / 14) := by
  subst eMen
  have hder : HasDerivAt (fun pp ↦ 3 * Bb / (2 * aa) * (dd - pp) ^ 2 * (1 - (18 * dd ^ 2 + 6 * dd * pp + 11 * pp ^ 2) / 14)) _ 0 :=
    ((((hasDerivAt_id' _).const_sub dd).fun_pow 2).const_mul (3 * Bb / (2 * aa))).fun_mul ((((((hasDerivAt_id' _).const_mul (6 * dd)).const_add (18 * dd ^ 2)).fun_add (((hasDerivAt_id' _).fun_pow 2).const_mul 11)).div_const 14).const_sub 1)
  rw [hder.deriv]
  ring

/-- With aa = Lv/2 and dd = 2·ee, the central moment −∂U/∂pp at pp = 0 from the fourth-order energy equals (12·Bb·ee/Lv)·(1 − 30·ee²/7). -/
theorem central_moment_in_deflection_to_span_ratio (ee Bb Lv : ℝ) (hee : 0 < ee) (hBb : 0 < Bb) (hLv : 0 < Lv) :
    -deriv (fun pp ↦ 3 * Bb / (2 * (Lv / 2)) * (2 * ee - pp) ^ 2 * (1 - (18 * (2 * ee) ^ 2 + 6 * (2 * ee) * pp + 11 * pp ^ 2) / 14)) 0 = 12 * Bb * ee / Lv * (1 - 30 * ee ^ 2 / 7) := by
  have hder : HasDerivAt (fun pp ↦ 3 * Bb / (2 * (Lv / 2)) * (2 * ee - pp) ^ 2 * (1 - (18 * (2 * ee) ^ 2 + 6 * (2 * ee) * pp + 11 * pp ^ 2) / 14)) _ 0 :=
    ((((hasDerivAt_id' _).const_sub (2 * ee)).fun_pow 2).const_mul (3 * Bb / (2 * (Lv / 2)))).fun_mul ((((((hasDerivAt_id' _).const_mul (6 * (2 * ee))).const_add (18 * (2 * ee) ^ 2)).fun_add (((hasDerivAt_id' _).fun_pow 2).const_mul 11)).div_const 14).const_sub 1)
  rw [hder.deriv]
  ring

/-- With H = 3·Fv·ee/2 and the central moment M = Fv·Lv/4 + H·(w − tv/2), the bending stress 6·M/(bv·tv²) minus the axial compression H/(bv·tv) equals σ₀·(1 + 6·ee² − 4·ee·tv/Lv). -/
theorem lower_face_stress_with_thickness_correction (ee Fv Lv tv bv : ℝ) (hee : 0 < ee) (hFv : 0 < Fv) (hLv : 0 < Lv) (htv : 0 < tv)
    (hbv : 0 < bv) :
    6 * (Fv * Lv / 4 + 3 * Fv * ee / 2 * (ee * Lv - tv / 2)) / (bv * tv ^ 2) - 3 * Fv * ee / 2 / (bv * tv) = 3 * Fv * Lv / (2 * bv * tv ^ 2) * (1 + 6 * ee ^ 2 - 4 * ee * tv / Lv) := by
  field_simp
  ring

/-- The magnitude 4·ee·tv/Lv of the thickness term in the stress, divided by the deflection term 6·ee², equals 2·tv/(3·ee·Lv), that is, 2·tv/(3·w). -/
theorem ratio_of_thickness_term_to_deflection_term (ee Lv tv : ℝ) (hee : 0 < ee) (hLv : 0 < Lv) (htv : 0 < tv) :
    4 * ee * tv / Lv / (6 * ee ^ 2) = 2 * tv / (3 * ee * Lv) := by
  field_simp
  ring

end LargeDeflectionAndThicknessCorrectionsIn
